import Mathlib

/-!
# Ionic–covalent crossings in a CsH model: level splitting and non-adiabatic coupling

The ion-pair curve of Cs⁺ + H⁻ crosses covalent curves of Cs + H at large internuclear distance R. Each crossing, at R = Rₓ, is treated as a two-state problem.

For the transferred electron, the anion and covalent orbitals have coupling H₁₂ and overlap S. At the crossing, the secular equation has the roots H₁₂/(1 + S) and −H₁₂/(1 − S), measured from the common diabatic energy. Here w is |H₁₂| and ov is S.

Near the crossing, the coupling W of the two-electron states is taken as constant and the diabatic energy difference as F·x, with slope F and x = R − Rₓ. The adiabatic states follow from the diabatic ones by a rotation through θ, with tan 2θ = Dl/x, where Dl is the length Δ = 2W/F. The radial non-adiabatic coupling has magnitude |dθ/dx|.
-/

open Real

namespace IonicCovalentCrossingsInACsh

/-- For w > 0 and a positive overlap ov ≠ 1, the sum w/(1 + ov) + w/(1 − ov), which for ov < 1 is the separation of the two roots at the crossing, equals 2w/(1 − ov²). -/
theorem secular_root_separation_with_overlap (w ov : ℝ) (hw : 0 < w) (hov : 0 < ov) (hne : 1 - ov ≠ 0) (hne1 : 1 - ov ^ 2 ≠ 0) :
    w / (1 + ov) + w / (1 - ov) = 2 * w / (1 - ov ^ 2) := by
  field_simp
  ring

/-- Outside the crossing radius (x > 0) and for Dl > 0, minus the derivative of the mixing angle θ = arctan(Dl/x)/2 with respect to x equals the Lorentzian Dl/(2(x² + Dl²)). -/
theorem neg_mixing_angle_derivative_is_lorentzian (x Dl : ℝ) (hx : 0 < x) (hDl : 0 < Dl) :
    -deriv (fun x ↦ arctan (Dl / x) / 2) x = Dl / (2 * (x ^ 2 + Dl ^ 2)) := by
  have hder : HasDerivAt (fun x ↦ arctan (Dl / x) / 2) _ x :=
    ((hasDerivAt_const _ Dl).fun_div (hasDerivAt_id' _) (by positivity)).arctan.div_const 2
  rw [hder.deriv]
  field_simp
  ring

end IonicCovalentCrossingsInACsh
